import Mathlib

/-!
# Numerators of the VMP2 correction for a stretch–bend pair near Fermi resonance

A stretch (mode 1) and a bend (mode 2), as in CO₂, are modelled by harmonic oscillators of wavenumbers ω₁ and ω₂, coupled by (φ/2)q₁q₂² in dimensionless coordinates. In the vibrational self-consistent field, the stretch is a displaced oscillator and the bend has effective wavenumber Ω = yω₂. For ω₁ ≠ 2Ω, the second-order Møller–Plesset (VMP2) correction to the state (n₁, n₂) comes from the states (n₁ ± 1, n₂ ± 2) and has the form

E⁽²⁾ = φ²/(32y²) · [A/(ω₁ − 2Ω) + B/(ω₁ + 2Ω)].

The theorems are algebraic identities that rewrite the numerators A and B in terms of N₁ = n₁ + ½ and N₂ = n₂ + ½. In them, u is the stretch quantum number n₁ and v is the bend quantum number n₂, both taken as positive real numbers.
-/

open Real

namespace NumeratorsOfTheVmpCorrectionFor

/-- For positive n₁ and n₂, the numerator n₁(n₂ + 1)(n₂ + 2) − (n₁ + 1)n₂(n₂ − 1) of the resonant term, whose denominator is ω₁ − 2Ω, equals 4N₁N₂ − N₂² − 3/4. -/
theorem vmp2_resonant_numerator_in_shifted_quantum_numbers (u v : ℝ) (hu : 0 < u) (hv : 0 < v) :
    u * (v + 1) * (v + 2) - (u + 1) * v * (v - 1) = 4 * (u + 1 / 2) * (v + 1 / 2) - (v + 1 / 2) ^ 2 - 3 / 4 := by
  ring

/-- For positive n₁ and n₂, the numerator n₁n₂(n₂ − 1) − (n₁ + 1)(n₂ + 1)(n₂ + 2) of the non-resonant term, whose denominator is ω₁ + 2Ω, equals −4N₁N₂ − N₂² − 3/4. -/
theorem vmp2_nonresonant_numerator_in_shifted_quantum_numbers (u v : ℝ) (hu : 0 < u) (hv : 0 < v) :
    u * v * (v - 1) - (u + 1) * (v + 1) * (v + 2) = (-4) * (u + 1 / 2) * (v + 1 / 2) - (v + 1 / 2) ^ 2 - 3 / 4 := by
  ring

end NumeratorsOfTheVmpCorrectionFor
